import Mathlib

/-!
# Slope of the drive curve for flat states of a driven Kerr ring

The field ψ in a driven Kerr ring is taken to obey the scaled equation ∂ψ/∂t = −(1 + i Dl)ψ + i|ψ|²ψ + i ∂²ψ/∂τ² + S, with slow time t, fast time τ, detuning Dl and drive S > 0. A flat stationary state, constant in t and τ, has the intensity X = |ψ|² and needs the squared drive S² = X(1 + (X − Dl)²). The theorems take this expression as a function of X at fixed Dl, with X and Dl positive. All quantities are dimensionless. For a small disturbance of the flat state that is uniform in τ, the linearized equations for the disturbance and its complex conjugate form a 2 × 2 system with determinant 1 + (2X − Dl)² − X².
-/

open Real

namespace SlopeOfTheDriveCurveFor

/-- The derivative of the squared drive with respect to the intensity X, at fixed detuning, is the quadratic 3X² − 4 Dl X + Dl² + 1. -/
theorem deriv_sq_drive_eq_quadratic (X Dl : ℝ) (hX : 0 < X) (hDl : 0 < Dl) :
    deriv (fun X ↦ X * (1 + (X - Dl) ^ 2)) X = 3 * X ^ 2 - 4 * Dl * X + Dl ^ 2 + 1 := by
  have hder : HasDerivAt (fun X ↦ X * (1 + (X - Dl) ^ 2)) _ X :=
    (hasDerivAt_id' _).fun_mul ((((hasDerivAt_id' _).sub_const Dl).fun_pow 2).const_add 1)
  rw [hder.deriv]
  ring

/-- The derivative of the squared drive with respect to the intensity X, at fixed detuning, equals 1 + (2X − Dl)² − X², the determinant for a small uniform disturbance of the flat state. -/
theorem deriv_sq_drive_eq_uniform_disturbance_det (X Dl : ℝ) (hX : 0 < X) (hDl : 0 < Dl) :
    deriv (fun X ↦ X * (1 + (X - Dl) ^ 2)) X = 1 + (2 * X - Dl) ^ 2 - X ^ 2 := by
  have hder : HasDerivAt (fun X ↦ X * (1 + (X - Dl) ^ 2)) _ X :=
    (hasDerivAt_id' _).fun_mul ((((hasDerivAt_id' _).sub_const Dl).fun_pow 2).const_add 1)
  rw [hder.deriv]
  ring

end SlopeOfTheDriveCurveFor
